import Mathlib

/-!
# On/off voltage ratio of a passive matrix addressed row by row

A passive matrix has N ≥ 2 rows, selected one at a time for equal times, and its pixels respond to the rms voltage over a frame. The selected row carries an extra pulse S > 0 relative to the unselected rows. With symmetric column levels of amplitude D, a pixel receives S + D (on) or S − D (off) in its own slot, and +D or −D in every other slot. Voltages are constant within a slot, and there is no drop along the lines.

The symbol g stands for √N − 1, so that 1 + g is √N and (1 + g)² is N. Where the row pulse is √N times the column amplitude, voltages are measured in units of D, and 1 + g is also S.
-/

open Real

namespace OnOffVoltageRatioOfA

/-- When the row pulse is √N times the column amplitude, the square of the on/off rms voltage ratio is (√N + 1)/(√N − 1). -/
theorem sq_on_off_ratio_at_sqrt_drive_ratio (g : ℝ) (hg : 0 < g) (hne : (1 + g) ^ 2 - 2 * (1 + g) + (1 + g) ^ 2 ≠ 0) :
    ((1 + g) ^ 2 + 2 * (1 + g) + (1 + g) ^ 2) / ((1 + g) ^ 2 - 2 * (1 + g) + (1 + g) ^ 2) = (g + 2) / g := by
  grind

/-- The squared on/off ratio (√N + 1)/(√N − 1) exceeds (N + 3)/(N − 1), the bound for column levels whose larger magnitude is above the row pulse, by 2/(√N + 1). -/
theorem sq_on_off_ratio_sub_large_column_bound (g : ℝ) (hg : 0 < g) (hne : (1 + g) ^ 2 - 1 ≠ 0) :
    (g + 2) / g - ((1 + g) ^ 2 + 3) / ((1 + g) ^ 2 - 1) = 2 / (g + 2) := by
  field_simp
  ring

end OnOffVoltageRatioOfA
